# Spreading a central charge evenly over the vertices of a regular octahedron changes the far potential only at order 1/R⁵

## Two pairs of charges

Put charges 1/2 at the two points ±a on a line, with a > 0, and look at them from a distance R > a along the same line. With t = a/R, the potential in Gaussian or atomic units is

(1/2)/(R − a) + (1/2)/(R + a) = R/(R² − a²) = (1/R)(1 + t² + t⁴ + …).

Now turn the pair so that it is perpendicular to the line of sight. Both charges are then at distance √(R² + a²), and the potential is

1/√(R² + a²) = (1/R)(1 − t²/2 + 3t⁴/8 − …).

Neither pair has a dipole. Their quadrupole terms have opposite signs, and the parallel one is twice as large. The average of one parallel pair and two perpendicular pairs therefore has no quadrupole term. This average is an octahedron of six charges 1/6 seen along one of its axes, and what remains beyond 1/R is

(1/R) · (1 + 3/8 + 3/8)/3 · t⁴ = 7a⁴/(12R⁵)

to leading order.

## Charge on a buried atom

Suppose that an atom of charge Q sits at the centre of the octahedron and that an amount δ is moved from it to the six neighbours, δ/6 to each. The potential changes by δ times the difference between the octahedral shell and a unit charge at its centre. Any other charges that stay fixed drop out of this change.

Atomic charges are often fitted to the electrostatic potential outside a molecule. For bare point charges in a perfect octahedron, the far potential carries little information about such a transfer, since the change falls off as 1/R⁵ or faster along every direction.

## What is stated

Let n be a unit vector with components n_k, k = 0, 1, 2, and let φ(r) be the potential at r of the six charges 1/6 at ±a e_k, where e_k are the Cartesian unit vectors. Then, as R → ∞,

R⁵(φ(Rn) − 1/R) → a⁴(35 Σ n_k⁴ − 21)/24.

This is `shell_potential_asymptotics`. Three further theorems follow from it:

- `shell_potential_on_axis`: for n = e_k the limit is 7a⁴/12.
- `shell_potential_on_diagonal`: if every n_k² equals 1/3, the limit is −7a⁴/18.
- `charge_transfer_asymptotics`: R⁵ times the change of potential caused by the transfer tends to δ times the general limit.

In the file, `Space` is three-dimensional Euclidean space, `axis k` is e_k, and `shellPotential a r` is φ(r), written as a sum over three pairs of opposite vertices. The observation point Rn is `R • n`, and `n k` is the component n_k. Potential is charge over distance, as in Gaussian or atomic units; in SI units every potential acquires the factor 1/(4πε₀). The hypothesis `0 < a` says that a is the distance from the centre to a neighbour, and `‖n‖ = 1` makes R the distance from the centre to the observer. `Q` and `δ` are arbitrary real numbers.

Each limit is taken along one fixed direction. The theorems give no error bound at a finite R, where the points of an actual fit lie, and the model has no polarisation, no extended electron density and no distortion of the octahedron.

## The derivation

**One displaced charge.** Let c be the cosine of the angle between the direction of the charge and the direction of the observer. Define

s(t) = √(1 − 2ct + t²),

p(t) = 1 + ct + P2(c)t² + P3(c)t³ + P4(c)t⁴,

with the Legendre polynomials

P2(c) = (3c² − 1)/2,

P3(c) = (5c³ − 3c)/2,

P4(c) = (35c⁴ − 30c² + 3)/8.

Squaring p gives, through fourth order,

p² = 1 + 2ct + (4c² − 1)t² + (8c³ − 4c)t³ + (16c⁴ − 12c² + 1)t⁴ + ….

On multiplication by s² = 1 − 2ct + t², the coefficients of t, t², t³ and t⁴ all vanish. Hence 1 − p²s² = t⁵q(t) for some polynomial q. For small t, where s and 1 + ps are positive,

1/s − p = (1 − ps)/s = (1 − p²s²)/(s(1 + ps)) = t⁵q/(s(1 + ps)).

The denominator tends to 2 as t → 0, so the error is of fifth order. After the terms through t³ are subtracted from 1/s, division by t⁴ leaves a quantity that tends to P4(c).

**From t to R.** For a charge at au, with u a unit vector and c = n·u, the law of cosines gives

|Rn − au|² = R² − 2aRc + a² = R² s(a/R)².

Thus 1/|Rn − au| = (1/R)/s(a/R). Since R⁵ · (1/R) = R⁴ = a⁴/t⁴, the previous limit becomes

R⁵ [1/|Rn − au| − 1/R − ac/R² − a²P2(c)/R³ − a³P3(c)/R⁴] → a⁴P4(c).

**Six charges.** For u = e_k the cosine is n_k. The opposite vertex is obtained by replacing a with −a, so the terms in a and a³ cancel within each pair. With weight 1/6 per charge, the sum is

φ(Rn) = 1/R + (a²/(3R³)) Σ P2(n_k) + (a⁴/(3R⁵)) Σ P4(n_k) + terms smaller than 1/R⁵.

Because Σ n_k² = 1,

Σ P2(n_k) = (3 − 3)/2 = 0,

Σ P4(n_k) = (35 Σ n_k⁴ − 30 + 9)/8 = (35 Σ n_k⁴ − 21)/8.

Dividing the second sum by 3 gives the stated limit.

**Special directions.** On an axis Σ n_k⁴ = 1, and the limit is 14a⁴/24 = 7a⁴/12. On a body diagonal Σ n_k⁴ = 3 · (1/9) = 1/3, and the limit is (35/3 − 21)a⁴/24 = −7a⁴/18. The shell looks slightly stronger than a central charge along the axes and slightly weaker along the diagonals.

**Transfer.** The new potential minus the old one is

(Q − δ)/R + δφ(Rn) − Q/R = δ(φ(Rn) − 1/R),

so its limit after multiplication by R⁵ is δ times the one above.

## The Lean file

```lean
import Mathlib

open Filter Topology
open scoped InnerProductSpace

namespace OctahedralChargeShell

noncomputable section

/-- Three-dimensional Euclidean space. -/
abbrev Space := EuclideanSpace ℝ (Fin 3)

/-- The unit vector along the `k`-th Cartesian axis. -/
def axis (k : Fin 3) : Space := EuclideanSpace.single k 1

/-- The electrostatic potential at `r` of six charges 1/6 at the octahedron vertices `± a e_k`,
for `r` different from all the vertices. -/
def shellPotential (a : ℝ) (r : Space) : ℝ :=
  ∑ k, ((1 / 6) / ‖r - a • axis k‖ + (1 / 6) / ‖r + a • axis k‖)

/-- The second Legendre polynomial (quadrupole angular factor). -/
def P2 (c : ℝ) : ℝ := (3 * c ^ 2 - 1) / 2

/-- The third Legendre polynomial (octupole angular factor). -/
def P3 (c : ℝ) : ℝ := (5 * c ^ 3 - 3 * c) / 2

/-- The fourth Legendre polynomial (hexadecapole angular factor). -/
def P4 (c : ℝ) : ℝ := (35 * c ^ 4 - 30 * c ^ 2 + 3) / 8

/-- After removal of the terms through third order in `t`, the inverse distance
`1/√(1 - 2ct + t²)` is `P4 c * t⁴` to leading order as `t → 0`. -/
theorem inverse_distance_expansion (c : ℝ) :
    Tendsto (fun t : ℝ => (1 / √(1 - 2 * c * t + t ^ 2)
      - (1 + c * t + P2 c * t ^ 2 + P3 c * t ^ 3)) / t ^ 4) (𝓝[≠] 0) (𝓝 (P4 c)) := by
  obtain ⟨p, hp⟩ : ∃ p : ℝ → ℝ, ∀ t, p t =
      1 + c * t + P2 c * t ^ 2 + P3 c * t ^ 3 + P4 c * t ^ 4 := ⟨_, fun _ => rfl⟩
  obtain ⟨s, hs⟩ : ∃ s : ℝ → ℝ, ∀ t, s t = √(1 - 2 * c * t + t ^ 2) := ⟨_, fun _ => rfl⟩
  have hrad : Continuous (fun t : ℝ => 1 - 2 * c * t + t ^ 2) := by fun_prop
  have hpc : Continuous p := by
    rw [funext hp]
    fun_prop
  have hsc : Continuous s := by
    rw [funext hs]
    exact Real.continuous_sqrt.comp hrad
  -- the square of the partial sum inverts the squared distance up to order five
  obtain ⟨Q, hQc, hQ⟩ : ∃ Q : ℝ → ℝ, Continuous Q ∧
      ∀ t, 1 - p t ^ 2 * (1 - 2 * c * t + t ^ 2) = t ^ 5 * Q t := by
    let d5 := 2 * (c * P4 c + P2 c * P3 c)
    let d6 := 2 * P2 c * P4 c + P3 c ^ 2
    let d7 := 2 * P3 c * P4 c
    let d8 := P4 c ^ 2
    let u3 := 2 * P3 c + 2 * c * P2 c
    let u4 := 2 * P4 c + 2 * c * P3 c + P2 c ^ 2
    refine ⟨fun t => -((d5 - 2 * c * u4 + u3) + (d6 - 2 * c * d5 + u4) * t
      + (d7 - 2 * c * d6 + d5) * t ^ 2 + (d8 - 2 * c * d7 + d6) * t ^ 3
      + (d7 - 2 * c * d8) * t ^ 4 + d8 * t ^ 5), by fun_prop, fun t => ?_⟩
    simp only [hp, d5, d6, d7, d8, u3, u4, P2, P3, P4]
    ring
  have h1 : Tendsto (fun t => P4 c + t * Q t / (s t * (1 + p t * s t)))
      (𝓝[≠] 0) (𝓝 (P4 c)) := by
    have h0 : ContinuousAt (fun t => P4 c + t * Q t / (s t * (1 + p t * s t))) 0 := by
      refine continuousAt_const.add (ContinuousAt.div ?_ ?_ ?_)
      · exact (continuous_id.mul hQc).continuousAt
      · exact (hsc.mul (continuous_const.add (hpc.mul hsc))).continuousAt
      · norm_num [hs, hp]
    have h2 := h0.tendsto
    simp only [zero_mul, zero_div, add_zero] at h2
    exact h2.mono_left nhdsWithin_le_nhds
  have e1 : {t : ℝ | 0 < 1 - 2 * c * t + t ^ 2} ∈ 𝓝 (0 : ℝ) :=
    (isOpen_lt continuous_const hrad).mem_nhds (by simp)
  have e2 : {t : ℝ | 0 < 1 + p t * s t} ∈ 𝓝 (0 : ℝ) :=
    (isOpen_lt continuous_const (continuous_const.add (hpc.mul hsc))).mem_nhds
      (by norm_num [hs, hp])
  refine h1.congr' ?_
  filter_upwards [mem_nhdsWithin_of_mem_nhds e1, mem_nhdsWithin_of_mem_nhds e2,
    self_mem_nhdsWithin] with t ht1 ht2 ht
  have ht0 : t ≠ 0 := ht
  have hr : 0 < 1 - 2 * c * t + t ^ 2 := ht1
  have hd : 0 < 1 + p t * s t := ht2
  have hsp : 0 < s t := by
    rw [hs]
    exact Real.sqrt_pos.2 hr
  have hsq : s t ^ 2 = 1 - 2 * c * t + t ^ 2 := by
    rw [hs]
    exact Real.sq_sqrt hr.le
  have hq := hQ t
  rw [← hsq] at hq
  -- rationalise the difference between inverse distance and partial sum
  have h3 : 1 / s t - p t = t ^ 5 * Q t / (s t * (1 + p t * s t)) := by
    have hi : 1 / s t * s t = 1 := one_div_mul_cancel hsp.ne'
    rw [← hq, eq_div_iff (mul_pos hsp hd).ne']
    linear_combination (1 + p t * s t) * hi
  have h4 : 1 / s t - (1 + c * t + P2 c * t ^ 2 + P3 c * t ^ 3)
      = P4 c * t ^ 4 + t ^ 5 * Q t / (s t * (1 + p t * s t)) := by
    linear_combination h3 + hp t
  rw [← hs t, h4, eq_div_iff (pow_ne_zero 4 ht0)]
  ring

/-- Law of cosines: the distance from `R n` to `a u`, for unit vectors `n`, `u` and `R > 0`. -/
theorem distance_formula (n u : Space) (hn : ‖n‖ = 1) (hu : ‖u‖ = 1) (a R : ℝ) (hR : 0 < R) :
    ‖R • n - a • u‖ = R * √(1 - 2 * ⟪n, u⟫_ℝ * (a / R) + (a / R) ^ 2) := by
  have h : ‖R • n - a • u‖ ^ 2
      = R ^ 2 * (1 - 2 * ⟪n, u⟫_ℝ * (a / R) + (a / R) ^ 2) := by
    have hx : R * (a / R) = a := by field_simp
    rw [norm_sub_sq_real]
    simp only [norm_smul, hn, hu, real_inner_smul_left, real_inner_smul_right, mul_one,
      Real.norm_eq_abs, sq_abs]
    generalize a / R = x at hx ⊢
    linear_combination (2 * R * ⟪n, u⟫_ℝ - (R * x + a)) * hx
  have h2 := congrArg Real.sqrt h
  rwa [Real.sqrt_sq (norm_nonneg _), Real.sqrt_mul (sq_nonneg R), Real.sqrt_sq hR.le] at h2

/-- Multipole expansion of a unit charge at `a u`, `a ≠ 0`, seen along the unit direction `n`,
with `u` a unit vector: beyond the octupole the potential is `a⁴ P4(n·u)/R⁵` to leading order. -/
theorem point_charge_expansion (n u : Space) (hn : ‖n‖ = 1) (hu : ‖u‖ = 1)
    (a : ℝ) (ha : a ≠ 0) :
    Tendsto (fun R : ℝ => R ^ 5 * (1 / ‖R • n - a • u‖ - (1 / R + a * ⟪n, u⟫_ℝ / R ^ 2
      + a ^ 2 * P2 ⟪n, u⟫_ℝ / R ^ 3 + a ^ 3 * P3 ⟪n, u⟫_ℝ / R ^ 4)))
      atTop (𝓝 (a ^ 4 * P4 ⟪n, u⟫_ℝ)) := by
  have ht : Tendsto (fun R : ℝ => a / R) atTop (𝓝[≠] 0) := by
    refine tendsto_nhdsWithin_iff.2 ⟨tendsto_const_nhds.div_atTop tendsto_id, ?_⟩
    filter_upwards [eventually_gt_atTop (0 : ℝ)] with R hR
    exact div_ne_zero ha hR.ne'
  have h := ((inverse_distance_expansion ⟪n, u⟫_ℝ).comp ht).const_mul (a ^ 4)
  refine h.congr' ?_
  filter_upwards [eventually_gt_atTop (0 : ℝ)] with R hR
  have hR0 : R ≠ 0 := hR.ne'
  rw [distance_formula n u hn hu a R hR]
  simp only [Function.comp_apply]
  generalize √(1 - 2 * ⟪n, u⟫_ℝ * (a / R) + (a / R) ^ 2) = S
  rw [show 1 / (R * S) = 1 / R * (1 / S) by ring]
  generalize 1 / S = w
  field_simp

/-- Along any unit direction `n`, the octahedral shell with `a > 0` differs from a unit charge at
its centre by `a⁴ (35 ∑ n_k⁴ - 21) / (24 R⁵)` to leading order at large distance `R`. -/
theorem shell_potential_asymptotics {a : ℝ} (ha : 0 < a) (n : Space) (hn : ‖n‖ = 1) :
    Tendsto (fun R : ℝ => R ^ 5 * (shellPotential a (R • n) - 1 / R)) atTop
      (𝓝 (a ^ 4 * (35 * ∑ k, n k ^ 4 - 21) / 24)) := by
  have hu : ∀ k, ‖axis k‖ = 1 := fun k => by simp [axis]
  have hc : ∀ k, ⟪n, axis k⟫_ℝ = n k := fun k => by
    simp [axis, EuclideanSpace.inner_single_right]
  have hsq : n 0 ^ 2 + n 1 ^ 2 + n 2 ^ 2 = 1 := by
    have h := EuclideanSpace.norm_sq_eq n
    simp only [hn, Fin.sum_univ_three, Real.norm_eq_abs, sq_abs] at h
    linarith
  -- add the expansions of the six vertices
  have h := (tendsto_finsetSum Finset.univ fun (k : Fin 3) _ =>
    (point_charge_expansion n (axis k) hn (hu k) a ha.ne').add
      (point_charge_expansion n (axis k) hn (hu k) (-a) (neg_ne_zero.2 ha.ne'))).const_mul
        (1 / 6 : ℝ)
  simp only [hc, neg_smul, sub_neg_eq_add] at h
  have hval : a ^ 4 * (35 * ∑ k, n k ^ 4 - 21) / 24
      = 1 / 6 * ∑ k, (a ^ 4 * P4 (n k) + (-a) ^ 4 * P4 (n k)) := by
    simp only [Fin.sum_univ_three, P4]
    linear_combination (5 / 4 * a ^ 4) * hsq
  rw [hval]
  refine h.congr fun R => ?_
  -- odd orders cancel in pairs, the quadrupole cancels because `n` is a unit vector
  simp only [shellPotential, Fin.sum_univ_three, P2, P3]
  linear_combination (-(1 / 2) * R ^ 5 * a ^ 2 / R ^ 3) * hsq

/-- On each fourfold axis of the octahedron, `a > 0`, the scaled difference
`R⁵ (φ - 1/R)` tends to `7a⁴/12`. -/
theorem shell_potential_on_axis {a : ℝ} (ha : 0 < a) (k : Fin 3) :
    Tendsto (fun R : ℝ => R ^ 5 * (shellPotential a (R • axis k) - 1 / R)) atTop
      (𝓝 (7 * a ^ 4 / 12)) := by
  have h := shell_potential_asymptotics ha (axis k) (by simp [axis])
  have hs : ∑ j, axis k j ^ 4 = 1 := by
    fin_cases k <;> simp [axis]
  have e : a ^ 4 * (35 * 1 - 21) / 24 = 7 * a ^ 4 / 12 := by ring
  rwa [hs, e] at h

/-- On each body diagonal, where all `n_k² = 1/3`, the scaled difference `R⁵ (φ - 1/R)`
tends to `-7a⁴/18` for `a > 0`. -/
theorem shell_potential_on_diagonal {a : ℝ} (ha : 0 < a) (n : Space)
    (h : ∀ k, n k ^ 2 = 1 / 3) :
    Tendsto (fun R : ℝ => R ^ 5 * (shellPotential a (R • n) - 1 / R)) atTop
      (𝓝 (-(7 * a ^ 4 / 18))) := by
  have hn : ‖n‖ = 1 := by
    rw [EuclideanSpace.norm_eq]
    simp only [Fin.sum_univ_three, Real.norm_eq_abs, sq_abs, h]
    norm_num
  have h4 : ∀ k, n k ^ 4 = 1 / 9 := fun k => by
    rw [show n k ^ 4 = (n k ^ 2) ^ 2 by ring, h k]
    norm_num
  have hs : ∑ k, n k ^ 4 = 1 / 3 := by
    simp only [Fin.sum_univ_three, h4]
    norm_num
  have hlim := shell_potential_asymptotics ha n hn
  have e : a ^ 4 * (35 * (1 / 3) - 21) / 24 = -(7 * a ^ 4 / 18) := by ring
  rwa [hs, e] at hlim

/-- Moving charge `δ` from a central atom of charge `Q` evenly to its six octahedral neighbours at
distance `a > 0` changes the potential along the unit direction `n` by
`δ a⁴ (35 ∑ n_k⁴ - 21) / (24 R⁵)` to leading order. -/
theorem charge_transfer_asymptotics {a : ℝ} (ha : 0 < a) (Q δ : ℝ) (n : Space)
    (hn : ‖n‖ = 1) :
    Tendsto (fun R : ℝ => R ^ 5 *
      (((Q - δ) / ‖R • n‖ + δ * shellPotential a (R • n)) - Q / ‖R • n‖)) atTop
      (𝓝 (δ * (a ^ 4 * (35 * ∑ k, n k ^ 4 - 21) / 24))) := by
  refine ((shell_potential_asymptotics ha n hn).const_mul δ).congr' ?_
  filter_upwards [eventually_gt_atTop (0 : ℝ)] with R hR
  have hnorm : ‖R • n‖ = R := by
    rw [norm_smul, hn, mul_one, Real.norm_of_nonneg hR.le]
  rw [hnorm]
  ring

end

end OctahedralChargeShell
```

```lean
#print axioms OctahedralChargeShell.shell_potential_on_axis
#print axioms OctahedralChargeShell.shell_potential_on_diagonal
#print axioms OctahedralChargeShell.charge_transfer_asymptotics
```

```
'OctahedralChargeShell.shell_potential_on_axis' depends on axioms: [propext, Classical.choice, Quot.sound]
'OctahedralChargeShell.shell_potential_on_diagonal' depends on axioms: [propext, Classical.choice, Quot.sound]
'OctahedralChargeShell.charge_transfer_asymptotics' depends on axioms: [propext, Classical.choice, Quot.sound]
```

## From the expansion to the octahedron in Lean

`inverse_distance_expansion` contains the analysis. It names the partial sum `p` and the root `s`, then supplies the polynomial q explicitly; there it is called `Q` and has nothing to do with the atomic charge. The identity 1 − p²s² = t⁵q is checked by `ring`. Step `h1` obtains the limit from continuity at t = 0, where the denominator is 2. The sets in `e1` and `e2` are neighbourhoods of 0 on which the radicand and 1 + ps are positive, and there `h3` carries out the rationalisation. The filter `𝓝[≠] 0` means that t approaches 0 without being equal to it, which permits the division by t⁴.

`distance_formula` is the law of cosines. It proves the equation for the squared distance and then takes square roots, using R > 0.

`point_charge_expansion` substitutes t = a/R. The step `ht` shows that a/R tends to 0 through nonzero values, which is where `a ≠ 0` enters. The limit is then multiplied by a⁴, and `field_simp` matches the powers of R.

`shell_potential_asymptotics` applies this expansion to each axis twice, with `a` and with `-a`, and adds the six limits with weight 1/6. The equation `hsq` is Σ n_k² = 1. It is used once in `hval`, to simplify the sum of the P4 terms, and once in the last line, to remove the quadrupole. Both uses are `linear_combination` steps, and the second also cancels the odd orders.

The two directional theorems evaluate Σ n_k⁴ and insert the value. On the diagonal, the normalisation of n is derived from the condition n_k² = 1/3. `charge_transfer_asymptotics` multiplies the general limit by δ and replaces `‖R • n‖` by R, which is valid for R > 0 and hence for all sufficiently large R.
